import Mathlib

/-!
# Random telegraph signal of a single trap: occupancy, variance and spectrum

A trap in a gate dielectric exchanges electrons with the channel of a transistor. It is either empty or filled with one more electron, and the current is lower by dI while it is filled. Capture and emission are memoryless, with mean times tc and te. The relaxation rate is 1/tc + 1/te, called lam or k. The probability that the trap is filled is p0 at time zero, pt at time t and pbar in the stationary state.

In equilibrium, g0 and g1 are the numbers of electronic microstates of the empty and the filled trap, whose vibrational partition functions are taken as equal. The energy of the filled trap minus that of the empty one, each with the lattice relaxed, is en, and the electrochemical potential of the channel electrons is m, both divided by the Boltzmann constant times temperature.
-/

open Real

namespace RandomTelegraphSignalOfASingle

/-- The filling probability that relaxes exponentially from p0 towards pbar at the rate lam satisfies the rate equation: its time derivative is the capture flow (1 − pt)/tc minus the emission flow pt/te. -/
theorem filling_probability_satisfies_rate_equation (t tc te p0 lam pbar pt : ℝ) (ht : 0 < t) (htc : 0 < tc) (hte : 0 < te) (hp0 : 0 < p0)
    (elam : lam = 1 / tc + 1 / te) (epbar : pbar = te / (tc + te))
    (ept : pt = pbar + (p0 - pbar) * exp ((-lam) * t)) :
    deriv (fun t ↦ te / (tc + te) + (p0 - te / (tc + te)) * exp ((-(1 / tc + 1 / te)) * t)) t = (1 - pt) / tc - pt / te := by
  subst ept epbar elam
  have hder : HasDerivAt (fun t ↦ te / (tc + te) + (p0 - te / (tc + te)) * exp ((-(1 / tc + 1 / te)) * t)) _ t :=
    (((hasDerivAt_id' _).const_mul (-(1 / tc + 1 / te))).exp.const_mul (p0 - te / (tc + te))).const_add (te / (tc + te))
  rw [hder.deriv]
  field_simp
  ring

/-- The derivative of the logarithm of the trap's grand partition function with respect to m, with energies counted from the empty trap, is the equilibrium probability that the trap is filled. -/
theorem deriv_log_partition_function_eq_occupancy (g0 g1 en m : ℝ) (hg0 : 0 < g0) (hg1 : 0 < g1) (hen : 0 < en) (hm : 0 < m) :
    deriv (fun m ↦ log (g0 + g1 * exp (m - en))) m = 1 / (1 + g0 / g1 * exp (en - m)) := by
  have hder : HasDerivAt (fun m ↦ log (g0 + g1 * exp (m - en))) _ m :=
    ((((hasDerivAt_id' _).sub_const en).exp.const_mul g1).const_add g0).log (by positivity)
  rw [hder.deriv]
  simp only [Real.exp_add, Real.exp_sub, Real.exp_neg]
  field_simp
  ring

/-- The squared deviations of the two current values from the mean current, weighted with the stationary probabilities of the filled and the empty trap, add up to the variance dI²·tc·te/(tc + te)². -/
theorem current_variance_from_capture_and_emission_times (tc te dI pbar : ℝ) (htc : 0 < tc) (hte : 0 < te) (hdI : 0 < dI)
    (epbar : pbar = te / (tc + te)) :
    pbar * (dI * (1 - pbar)) ^ 2 + (1 - pbar) * (dI * pbar) ^ 2 = dI ^ 2 * tc * te / (tc + te) ^ 2 := by
  subst epbar
  field_simp
  ring

/-- At the corner frequency k/(2π), the frequency times the one-sided Lorentzian spectrum of the current, divided by the variance of the current, equals 1/π. -/
theorem frequency_times_spectrum_at_corner (k : ℝ) (hk : 0 < k) :
    4 * (k / (2 * π)) * k / (k ^ 2 + (2 * π * (k / (2 * π))) ^ 2) = 1 / π := by
  field_simp
  ring

end RandomTelegraphSignalOfASingle
